import Mathlib

/-!
# The characterization parameter ψ_JT in the two-resistor model of a package

A package in steady state releases power P at its junction. Heat leaves by two branches only, both ending in surroundings at one common temperature. The four thermal resistances are positive and constant: rjc from junction to case top, rca from case top to surroundings, rjb from junction to board, and rba from board to surroundings. In this model the junction-to-case resistance θ_JC equals rjc.

The characterization parameter ψ_JT is the temperature drop from junction to case top divided by the total power P. The top branch carries the share (rjb + rba)/(rjc + rca + rjb + rba) of the heat, so

ψ_JT = rjc·(rjb + rba)/(rjc + rca + rjb + rba).

The theorems take this expression as given, and psiS denotes its value. They give its derivatives with respect to rca and rba, and solve it for rjc.
-/

open Real

namespace TheCharacterizationParameterJtInThe

/-- With the other three resistances fixed, the derivative of ψ_JT with respect to the case-to-surroundings resistance rca is −rjc·(rjb + rba) divided by the square of the sum of all four resistances. -/
theorem psi_jt_deriv_case_to_ambient_resistance (rjc rca rjb rba : ℝ) (hrjc : 0 < rjc) (hrca : 0 < rca) (hrjb : 0 < rjb) (hrba : 0 < rba) :
    deriv (fun rca ↦ rjc * (rjb + rba) / (rjc + rca + rjb + rba)) rca = (-rjc) * (rjb + rba) / (rjc + rca + rjb + rba) ^ 2 := by
  have hder : HasDerivAt (fun rca ↦ rjc * (rjb + rba) / (rjc + rca + rjb + rba)) _ rca :=
    (hasDerivAt_const _ (rjc * (rjb + rba))).fun_div ((((hasDerivAt_id' _).const_add rjc).add_const rjb).add_const rba) (by positivity)
  rw [hder.deriv]
  ring

/-- With the other three resistances fixed, the derivative of ψ_JT with respect to the board-to-surroundings resistance rba is rjc·(rjc + rca) divided by the square of the sum of all four resistances. -/
theorem psi_jt_deriv_board_to_ambient_resistance (rjc rca rjb rba : ℝ) (hrjc : 0 < rjc) (hrca : 0 < rca) (hrjb : 0 < rjb) (hrba : 0 < rba) :
    deriv (fun rba ↦ rjc * (rjb + rba) / (rjc + rca + rjb + rba)) rba = rjc * (rjc + rca) / (rjc + rca + rjb + rba) ^ 2 := by
  have hder : HasDerivAt (fun rba ↦ rjc * (rjb + rba) / (rjc + rca + rjb + rba)) _ rba :=
    (((hasDerivAt_id' _).const_add rjb).const_mul rjc).fun_div ((hasDerivAt_id' _).const_add (rjc + rca + rjb)) (by positivity)
  rw [hder.deriv]
  ring

/-- If psiS is the two-resistor value of ψ_JT and differs from the board branch resistance rjb + rba, then the junction-to-case resistance rjc equals psiS·(rca + rjb + rba)/(rjb + rba − psiS). -/
theorem junction_to_case_resistance_from_psi_jt (rjc rca rjb rba psiS : ℝ) (hrjc : 0 < rjc) (hrca : 0 < rca) (hrjb : 0 < rjb)
    (hrba : 0 < rba) (hne : rjb + rba - psiS ≠ 0)
    (epsiS : psiS = rjc * (rjb + rba) / (rjc + rca + rjb + rba)) :
    psiS * (rca + rjb + rba) / (rjb + rba - psiS) = rjc := by
  subst epsiS
  grind

end TheCharacterizationParameterJtInThe
